import Mathlib

/-!
# Elastic constant of a metal near a critical point of an electron band

A strain η shifts the levels ε of independent electrons in a metal whose Fermi level lies near a critical point of one band. The rest of the system is the host. The elastic constant is the second derivative of the free energy with respect to η at fixed electron number, temperature and volume.

N0 and dN are the thermally averaged densities of states around the Fermi level, N0 that of the host and dN the singular contribution of the critical point; both are taken as positive. u is the derivative of the host's chemical potential with respect to η at fixed electron number, and ec is the derivative of the critical point's energy with respect to η. With λ = ∂ε/∂η and w = −∂f/∂ε, where f is the Fermi function, M2 is the sum of wλ² over the host's levels. The levels behind dN all have λ = ec.
-/

open Real

namespace ElasticConstantOfAMetalNear

/-- The change in the elastic constant at fixed electron number, written with second derivatives of the grand potential and without the term in the second strain derivative of the critical energy, equals −N0·dN/(N0 + dN)·(u − ec)². -/
theorem elastic_constant_change_from_grand_potential (N0 dN u ec : ℝ) (hN0 : 0 < N0) (hdN : 0 < dN) :
    (-dN) * ec ^ 2 + (N0 * u + dN * ec) ^ 2 / (N0 + dN) - N0 * u ^ 2 = (-N0) * dN / (N0 + dN) * (u - ec) ^ 2 := by
  field_simp
  ring

/-- The w-weighted sum of squared deviations of λ from its mean, taken over the host and the critical point together, equals the host's own value M2 − N0·u² plus N0·dN/(N0 + dN)·(u − ec)². -/
theorem weighted_square_deviation_of_level_slopes (N0 dN M2 u ec : ℝ) (hN0 : 0 < N0) (hdN : 0 < dN) (hM2 : 0 < M2) :
    M2 + dN * ec ^ 2 - (N0 * u + dN * ec) ^ 2 / (N0 + dN) = M2 - N0 * u ^ 2 + N0 * dN / (N0 + dN) * (u - ec) ^ 2 := by
  field_simp
  ring

/-- The factor N0·dN/(N0 + dN) is smaller than N0 by exactly N0²/(N0 + dN). -/
theorem combined_density_factor_eq_host_density_sub_remainder (N0 dN : ℝ) (hN0 : 0 < N0) (hdN : 0 < dN) :
    N0 * dN / (N0 + dN) = N0 - N0 ^ 2 / (N0 + dN) := by
  field_simp
  ring

end ElasticConstantOfAMetalNear
